import Mathlib

/-!
# Algebraic steps in a contour pole expansion of the Fermi function

The Fermi function f(x) = 1/(1 + exp(βx)), with β = 1/(k_B T), is approximated by a rational function, so that a one-electron occupation matrix can be built from resolvents. Here x is the energy measured from the chemical potential, th = πk_B T, and n is the Matsubara index. With xi = x² + th², the Matsubara series reads f = 1/2 − x·g(xi), where g is 2/β times a sum of terms 1/(xi + a), with a = 4n(n+1)·th². The function g is written as a Cauchy integral and evaluated by the trapezoidal rule. In the splitting of a quadrature term, ±z are the poles in x belonging to the node z² + th². In the splitting of the Cauchy integrand, z is instead the integration variable in the xi plane. The variables are taken as positive real numbers.
-/

open Real

namespace AlgebraicStepsInAContourPole

/-- For positive x, th and n, the Matsubara denominator x² + (2n+1)²·th² equals the sum of x² + th² and 4n(n+1)·th². -/
theorem matsubara_denominator_eq_shifted_form (x th n : ℝ) (hx : 0 < x) (hth : 0 < th) (hn : 0 < n) :
    x ^ 2 + (2 * n + 1) ^ 2 * th ^ 2 = x ^ 2 + th ^ 2 + 4 * n * (n + 1) * th ^ 2 := by
  ring

/-- For positive real x and z with z² ≠ x², the factor −x/(z² − x²) of a quadrature term equals half the sum of the simple-pole terms 1/(x − z) and 1/(x + z). -/
theorem quadrature_term_splits_into_simple_poles (x z : ℝ) (hx : 0 < x) (hz : 0 < z) (hne : z ^ 2 - x ^ 2 ≠ 0) (hne1 : x - z ≠ 0) :
    (-x) / (z ^ 2 - x ^ 2) = (1 / (x - z) + 1 / (x + z)) / 2 := by
  field_simp
  ring

/-- For positive real z, a and xi with z ≠ xi, the Cauchy integrand 1/((z + a)(z − xi)) of one Matsubara term equals the difference 1/(z − xi) − 1/(z + a) divided by xi + a. -/
theorem cauchy_integrand_partial_fractions (z a xi : ℝ) (hz : 0 < z) (ha : 0 < a) (hxi : 0 < xi) (hne : (z + a) * (z - xi) ≠ 0)
    (hne1 : z - xi ≠ 0) :
    1 / ((z + a) * (z - xi)) = (1 / (z - xi) - 1 / (z + a)) / (xi + a) := by
  field_simp
  ring

end AlgebraicStepsInAContourPole
